import Mathlib

/-!
# Four-point probe displaced from the centre of a circular film

A conducting film of uniform, isotropic sheet resistance fills a disc of radius a with an insulated rim, and conduction is two-dimensional. Four point contacts stand on it in a line with equal spacing s. Current enters at pin 1 and leaves at pin 4, and the voltage is taken between pins 2 and 3. The midpoint of the probe is at distance b from the disc's centre, and the line of pins is perpendicular to the radius through that midpoint. With the pin positions as complex numbers z₁ to z₄ measured from the centre, the rim enters the voltage through P2 = |a² − z₃z̄₁|² and Q2 = |a² − z₂z̄₁|², where a bar denotes the complex conjugate. The variable u is the squared displacement b².
-/

open Real

namespace FourPointProbeDisplacedFromThe

/-- The difference between the rim terms P2 and Q2 is 3a²s², whatever the displacement b of the probe. -/
theorem rim_terms_difference_eq_three_mul_sq_radius_mul_sq_spacing (a s b P2 Q2 : ℝ) (ha : 0 < a) (hs : 0 < s) (hb : 0 < b)
    (eP2 : P2 = (a ^ 2 - b ^ 2 + 3 * s ^ 2 / 4) ^ 2 + 4 * b ^ 2 * s ^ 2)
    (eQ2 : Q2 = (a ^ 2 - b ^ 2 - 3 * s ^ 2 / 4) ^ 2 + b ^ 2 * s ^ 2) :
    P2 - Q2 = 3 * a ^ 2 * s ^ 2 := by
  subst eQ2 eP2
  ring

/-- The derivative of the rim term Q2 with respect to the squared displacement u is −2(a² − u − 5s²/4). -/
theorem deriv_rim_term_wrt_squared_displacement (a s u : ℝ) (ha : 0 < a) (hs : 0 < s) (hu : 0 < u) :
    deriv (fun u ↦ (a ^ 2 - (√u) ^ 2 - 3 * s ^ 2 / 4) ^ 2 + (√u) ^ 2 * s ^ 2) u = (-2) * (a ^ 2 - u - 5 * s ^ 2 / 4) := by
  have hder : HasDerivAt (fun u ↦ (a ^ 2 - (√u) ^ 2 - 3 * s ^ 2 / 4) ^ 2 + (√u) ^ 2 * s ^ 2) _ u :=
    ((((((hasDerivAt_id' _).sqrt (by positivity)).fun_pow 2).const_sub (a ^ 2)).sub_const (3 * s ^ 2 / 4)).fun_pow 2).fun_add ((((hasDerivAt_id' _).sqrt (by positivity)).fun_pow 2).mul_const (s ^ 2))
  rw [hder.deriv]
  field_simp
  rw [Real.sq_sqrt (by positivity)]
  ring

end FourPointProbeDisplacedFromThe
